import Mathlib

/-!
# Lifshitz formula: film reflection identity and gap derivative of the free-energy logarithm

Two flat, layered, absorbing, non-magnetic bodies in thermal equilibrium face each other across a vacuum gap of width a. Consider one polarisation at lateral wave number k and imaginary frequency iξ, where reflection coefficients are real. They do not depend on a.

In the first theorem, a film of thickness d covers a substrate: r1 is the vacuum–film Fresnel coefficient, and r2 is the film–substrate coefficient multiplied by exp(−2κ_f·d), with κ_f the decay constant in the film. The coated body reflects with coefficient (r1 + r2)/(1 + r1·r2).

In the second theorem, r1 and r2 are the two bodies' reflection coefficients seen from the gap, kap = √(k² + ξ²/c²) is the vacuum decay constant, p2 = exp(−2·kap·a), and Rr = r1·r2·p2 is the round-trip factor. The Lifshitz free energy per area is built from terms ln(1 − Rr).
-/

open Real

namespace LifshitzFormulaFilmReflectionIdentityAnd

/-- For positive r1 and r2, the reflection coefficient r = (r1 + r2)/(1 + r1·r2) of a film on a substrate satisfies 1 − r² = (1 − r1²)(1 − r2²)/(1 + r1·r2)². -/
theorem one_sub_film_reflection_sq_factorizes (r1 r2 : ℝ) (hr1 : 0 < r1) (hr2 : 0 < r2) :
    1 - ((r1 + r2) / (1 + r1 * r2)) ^ 2 = (1 - r1 ^ 2) * (1 - r2 ^ 2) / (1 + r1 * r2) ^ 2 := by
  field_simp
  ring

/-- For positive a, kap, r1 and r2 and a round-trip factor Rr ≠ 1, the derivative of ln(1 − r1·r2·exp(−2·kap·a)) with respect to the gap width a, at fixed r1, r2 and kap, equals 2·kap·Rr/(1 − Rr). -/
theorem gap_derivative_of_log_one_sub_round_trip (a kap r1 r2 p2 Rr : ℝ) (ha : 0 < a) (hkap : 0 < kap) (hr1 : 0 < r1) (hr2 : 0 < r2)
    (hne : 1 - Rr ≠ 0) (ep2 : p2 = exp ((-2) * kap * a)) (eRr : Rr = r1 * r2 * p2) :
    deriv (fun a ↦ log (1 - r1 * r2 * exp ((-2) * kap * a))) a = 2 * kap * Rr / (1 - Rr) := by
  subst eRr ep2
  have hder : HasDerivAt (fun a ↦ log (1 - r1 * r2 * exp ((-2) * kap * a))) _ a :=
    ((((hasDerivAt_id' _).const_mul ((-2) * kap)).exp.const_mul (r1 * r2)).const_sub 1).log (by positivity)
  rw [hder.deriv]
  ring

end LifshitzFormulaFilmReflectionIdentityAnd
